import Mathlib

/-!
# Spinning-rotor gauge in the slip regime: boundary condition and pressure sensitivity

A ball of radius a spins at angular velocity w in an unbounded dilute gas at rest far away. In steady creeping flow the azimuthal gas velocity is u = A sin θ/r², with r the distance from the centre and θ the angle from the axis. At the wall, gas velocity minus wall velocity equals the slip length z times the shear rate r ∂(u/r)/∂r. AA is the amplitude A, and shear is the wall shear rate divided by sin θ. A2 is the amplitude obtained when ∂u/∂r wrongly replaces the shear rate.

At fixed temperature the viscosity is independent of the pressure pq, and z is proportional to 1/pq, so p0 = 3z·pq/a is a constant pressure. The ball's relative deceleration R = −(dw/dt)/w is its high-pressure limit times pq/(pq + p0). The quantities a, z, w, pq and p0 are positive.
-/

open Real

namespace SpinningRotorGaugeInTheSlip

/-- With the amplitude AA = w·a³/(1 + 3z/a), the slip velocity AA/a² − a·w equals z times the wall shear rate, a times the derivative of AA/r³ with respect to r at r = a. The common factor sin θ is left out on both sides. -/
theorem flow_amplitude_satisfies_slip_condition (a z w AA shear : ℝ) (ha : 0 < a) (hz : 0 < z) (hw : 0 < w)
    (eAA : AA = w * a ^ 3 / (1 + 3 * z / a))
    (eshear : shear = a * deriv (fun r ↦ w * a ^ 3 / (1 + 3 * z / a) / r ^ 3) a) :
    AA / a ^ 2 - a * w = z * shear := by
  subst eshear eAA
  have hder : HasDerivAt (fun r ↦ w * a ^ 3 / (1 + 3 * z / a) / r ^ 3) _ a :=
    (hasDerivAt_const _ (w * a ^ 3 / (1 + 3 * z / a))).fun_div ((hasDerivAt_id' _).fun_pow 3) (by positivity)
  rw [hder.deriv]
  field_simp
  ring

/-- The amplitude A2 = w·a³/(1 + 2z/a) satisfies the altered wall condition in which ∂u/∂r replaces the shear rate: A2/a² − a·w equals z times the derivative of A2/r² with respect to r at r = a. -/
theorem altered_amplitude_satisfies_plain_derivative_condition (a z w A2 : ℝ) (ha : 0 < a) (hz : 0 < z) (hw : 0 < w)
    (eA2 : A2 = w * a ^ 3 / (1 + 2 * z / a)) :
    A2 / a ^ 2 - a * w = z * deriv (fun r ↦ w * a ^ 3 / (1 + 2 * z / a) / r ^ 2) a := by
  subst eA2
  have hder : HasDerivAt (fun r ↦ w * a ^ 3 / (1 + 2 * z / a) / r ^ 2) _ a :=
    (hasDerivAt_const _ (w * a ^ 3 / (1 + 2 * z / a))).fun_div ((hasDerivAt_id' _).fun_pow 2) (by positivity)
  rw [hder.deriv]
  field_simp
  ring

/-- For the fraction pq/(pq + p0) of its high-pressure limit that the relative deceleration reaches, pq times the derivative of its logarithm with respect to pq, at fixed p0, equals p0/(pq + p0). -/
theorem logarithmic_pressure_sensitivity_of_deceleration (pq p0 : ℝ) (hpq : 0 < pq) (hp0 : 0 < p0) :
    pq * deriv (fun pq ↦ log (pq / (pq + p0))) pq = p0 / (pq + p0) := by
  have hder : HasDerivAt (fun pq ↦ log (pq / (pq + p0))) _ pq :=
    ((hasDerivAt_id' _).fun_div ((hasDerivAt_id' _).add_const p0) (by positivity)).log (by positivity)
  rw [hder.deriv]
  field_simp
  ring

end SpinningRotorGaugeInTheSlip
